import Mathlib

/-!
# Class A RF output power under current collapse and knee walkout

A class A transistor stage at drain bias vd operates within 0 ≤ i ≤ imx, v ≥ ron·i, for drain current i and voltage v. Here imx is the maximum current, ron the on-resistance and vk = ron·imx the knee voltage. Current collapse lowers the maximum current by di and raises the knee voltage by dv. On a resistive load line, ip and it are the peak and trough currents and vmin the lowest voltage; output power is half the product of the voltage and current amplitudes. In the energy balance, x is the crest factor κ times the current's root-mean-square deviation from its mean, and x(vd − 2·ron·x) bounds κ² times the output power. fs is the instantaneous value of a zero-mean waveform with extremes ±1. Voltage headroom means v − ron·i. The theorems take all their variables positive.
-/

open Real

namespace ClassARfOutputPowerUnder

/-- Half the product of the voltage amplitude vd − vmin and the current amplitude (ip − it)/2 equals (ip − it)(vd − vmin)/4. -/
theorem output_power_from_load_line_endpoints (vd ip it vmin : ℝ) (hvd : 0 < vd) (hip : 0 < ip) (hit : 0 < it) (hvmin : 0 < vmin) :
    (vd - vmin) * ((ip - it) / 2) / 2 = (ip - it) * (vd - vmin) / 4 := by
  ring

/-- The power ip(vd − ron·ip)/4 of a load line with zero trough current and lowest voltage ron·ip has derivative (vd − 2·ron·ip)/4 with respect to the peak current ip. -/
theorem deriv_load_line_power_wrt_peak_current (vd ron ip : ℝ) (hvd : 0 < vd) (hron : 0 < ron) (hip : 0 < ip) :
    deriv (fun ip ↦ ip * (vd - ron * ip) / 4) ip = (vd - 2 * ron * ip) / 4 := by
  have hder : HasDerivAt (fun ip ↦ ip * (vd - ron * ip) / 4) _ ip :=
    ((hasDerivAt_id' _).fun_mul (((hasDerivAt_id' _).const_mul ron).const_sub vd)).div_const 4
  rw [hder.deriv]
  ring

/-- With peak current imx and on-resistance vk/imx, the load-line power ip(vd − ron·ip)/4 equals imx(vd − vk)/4. -/
theorem power_of_load_line_ending_at_knee (vd imx vk : ℝ) (hvd : 0 < vd) (himx : 0 < imx) (hvk : 0 < vk) :
    imx * (vd - vk / imx * imx) / 4 = imx * (vd - vk) / 4 := by
  field_simp

/-- For vd ≠ vk, the ratio of the power (imx − di)(vd − vk − dv)/4 after collapse to the power imx(vd − vk)/4 before it is the product of the current factor 1 − di/imx and the voltage factor 1 − dv/(vd − vk). -/
theorem collapsed_power_ratio_eq_current_factor_mul_voltage_factor (vd imx vk di dv : ℝ) (hvd : 0 < vd) (himx : 0 < imx) (hvk : 0 < vk) (hdi : 0 < di)
    (hdv : 0 < dv) (hne : imx * (vd - vk) / 4 ≠ 0) (hne1 : vd - vk ≠ 0) :
    (imx - di) * (vd - vk - dv) / 4 / (imx * (vd - vk) / 4) = (1 - di / imx) * (1 - dv / (vd - vk)) := by
  field_simp

/-- For di ≠ imx, the on-resistance (vk + dv)/(imx − di) after collapse, divided by the original on-resistance vk/imx, equals (1 + dv/vk)/(1 − di/imx). -/
theorem dynamic_on_resistance_ratio (imx vk di dv : ℝ) (himx : 0 < imx) (hvk : 0 < vk) (hdi : 0 < di) (hdv : 0 < dv)
    (hne : imx - di ≠ 0) (hne1 : 1 - di / imx ≠ 0) :
    (vk + dv) / (imx - di) / (vk / imx) = (1 + dv / vk) / (1 - di / imx) := by
  field_simp

/-- The energy-balance bound x(vd − 2·ron·x) equals imx(vd − ron·imx)/2, its value at x = imx/2, minus the product (imx/2 − x)(vd − ron·imx − 2·ron·x). -/
theorem energy_balance_bound_eq_ceiling_sub_product (vd imx ron x : ℝ) (hvd : 0 < vd) (himx : 0 < imx) (hron : 0 < ron) (hx : 0 < x) :
    x * (vd - 2 * ron * x) = imx * (vd - ron * imx) / 2 - (imx / 2 - x) * (vd - ron * imx - 2 * ron * x) := by
  ring

/-- At a positive waveform value fs, the headroom (vd − vk/2)(1 − fs) plus the drop of the current (imx/2)(1 + fs) across the on-resistance vk/imx gives the drain voltage vd − (vd − vk)·fs. -/
theorem drain_voltage_from_headroom_and_full_swing_current (vd imx vk fs : ℝ) (hvd : 0 < vd) (himx : 0 < imx) (hvk : 0 < vk) (hfs : 0 < fs) :
    (vd - vk / 2) * (1 - fs) + vk / imx * (imx / 2) * (1 + fs) = vd - (vd - vk) * fs := by
  field_simp
  ring

/-- At the peak current ip = vd/(2·ron), the load-line power ip(vd − ron·ip)/4 equals vd²/(16·ron). Here ron is the on-resistance of the collapsed device. -/
theorem load_line_power_at_stationary_peak_current (vd ron : ℝ) (hvd : 0 < vd) (hron : 0 < ron) :
    vd / (2 * ron) * (vd - ron * (vd / (2 * ron))) / 4 = vd ^ 2 / (16 * ron) := by
  field_simp
  ring

/-- The power vd²/(16·ron) minus the power (vk/ron)(vd − vk)/4 of the load line ending at the knee equals (vd − 2·vk)²/(16·ron). Here ron and vk are the on-resistance and knee voltage of the collapsed device. -/
theorem stationary_power_sub_knee_power (vd vk ron : ℝ) (hvd : 0 < vd) (hvk : 0 < vk) (hron : 0 < ron) :
    vd ^ 2 / (16 * ron) - vk / ron * (vd - vk) / 4 = (vd - 2 * vk) ^ 2 / (16 * ron) := by
  ring

end ClassARfOutputPowerUnder
